import Mathlib

/-!
# Incomplete donor ionisation and the on-resistance of a GaN drift layer

A GaN drift layer of thickness Wsym, uniform net donor density Nsym (also Ns), permittivity es and electron mobility ms breaks down at voltage Vs with peak field Fs; q is the elementary charge. The design rules are Wsym = 2Vs/Fs and Nsym = es·Fs²/(2q·Vs). Full donor ionisation gives the specific on-resistance R₀ = 4Vs²/(ms·es·Fs³).

With one donor level of binding energy Δ, spin degeneracy 2 and Boltzmann statistics at temperature T, the on-state electron density n obeys n² = K(Nsym−n). Here K = (N_c/2)·exp(−Δ/(k_B·T)), with N_c the conduction band's effective density of states. The ratio r = Nsym/n is the on-resistance divided by R₀, and x = Nsym/K. Nh is the donor density that makes n equal Nsym. With compensating acceptors of density a, neutrality reads n(n+a) = (Ns−n)/u, where u = 1/K.
-/

open Real

namespace IncompleteDonorIonisationAndTheOn

/-- With thickness and donor density given by the design rules, the field at the far end of the depleted layer, Fs − q·Nsym·Wsym/es, is zero. -/
theorem field_vanishes_at_far_end_of_drift_layer (q es Fs Vs Nsym Wsym : ℝ) (hq : 0 < q) (hes : 0 < es) (hFs : 0 < Fs) (hVs : 0 < Vs)
    (eNsym : Nsym = es * Fs ^ 2 / (2 * q * Vs)) (eWsym : Wsym = 2 * Vs / Fs) :
    Fs - q * Nsym * Wsym / es = 0 := by
  subst eWsym eNsym
  field_simp
  ring

/-- For x > 0, the resistance ratio r = (1 + √(1 + 4x))/2 satisfies the neutrality condition in the form r(r − 1) = x. -/
theorem resistance_ratio_solves_neutrality_quadratic (x r : ℝ) (hx : 0 < x) (er : r = (1 + √(1 + 4 * x)) / 2) :
    r * (r - 1) = x := by
  subst er
  grind

/-- If the donor density is raised from its design value Nsym to Nh = Nsym·(1 + Nsym/K), the breakdown voltage es·Fs²/(2q·Nh) equals Vs/(1 + Nsym/K). -/
theorem breakdown_voltage_at_raised_donor_density (q es Fs Vs K Nsym Nh : ℝ) (hq : 0 < q) (hes : 0 < es) (hFs : 0 < Fs) (hVs : 0 < Vs)
    (hK : 0 < K) (eNsym : Nsym = es * Fs ^ 2 / (2 * q * Vs))
    (eNh : Nh = Nsym * (1 + Nsym / K)) :
    es * Fs ^ 2 / (2 * q * Nh) = Vs / (1 + Nsym / K) := by
  subst eNh eNsym
  field_simp

/-- With compensation, the resistance ratio (1 + u·a + √((1 + u·a)² + 4u·Ns))/2 has derivative Ns + a with respect to u at u = 0. Its first-order coefficient in u = 1/K is thus the total donor density. -/
theorem compensated_resistance_ratio_slope_eq_total_donor_density (a Ns : ℝ) (ha : 0 < a) (hNs : 0 < Ns) :
    deriv (fun u ↦ (1 + u * a + √((1 + u * a) ^ 2 + 4 * u * Ns)) / 2) 0 = Ns + a := by
  have hder : HasDerivAt (fun u ↦ (1 + u * a + √((1 + u * a) ^ 2 + 4 * u * Ns)) / 2) _ 0 :=
    ((((hasDerivAt_id' _).mul_const a).const_add 1).fun_add ((((((hasDerivAt_id' _).mul_const a).const_add 1).fun_pow 2).fun_add (((hasDerivAt_id' _).const_mul 4).mul_const Ns)).sqrt (by positivity))).div_const 2
  rw [hder.deriv]
  simp
  ring

end IncompleteDonorIonisationAndTheOn
